import Mathlib

/-!
# Gate law of a self-confined polysilicon channel

In an n-channel polysilicon transistor, the gate induces an electron sheet charge of magnitude P = C·V, with C the oxide capacitance per area and V the gate voltage above threshold. The electrons obey Boltzmann statistics in a film much thicker than their layer. The layer is replaced by a uniform slab of electron density nss, as thick as the depth x0s that contains half the charge. Grain boundaries each hold S trapped electrons per area and partly deplete the grains, which gives a barrier q²S²/(8·es·nss). Here q is the elementary charge, es the film's permittivity and b the thermal energy kT. Electrons cross the barriers by thermionic emission at small drain voltage. With s = 1/V², the drain current divided by V is then C·exp(−q²S²s/(4C²)), up to a factor independent of V.
-/

open Real

namespace GateLawOfASelfConfined

/-- A slab with density P²/(2·es·b) and thickness 2·es·b/(q·P) has a charge per area of magnitude P, the full sheet charge induced by the gate. -/
theorem slab_carries_whole_sheet_charge (es q b P nss x0s : ℝ) (hes : 0 < es) (hq : 0 < q) (hb : 0 < b) (hP : 0 < P)
    (enss : nss = P ^ 2 / (2 * es * b)) (ex0s : x0s = 2 * es * b / (q * P)) :
    q * nss * x0s = P := by
  subst ex0s enss
  field_simp

/-- With the slab density P²/(2·es·b), the grain-boundary barrier divided by the thermal energy equals q²S²/(4P²), which contains neither the permittivity nor the temperature. -/
theorem barrier_over_thermal_energy_eq (es q b P S nss : ℝ) (hes : 0 < es) (hq : 0 < q) (hb : 0 < b) (hP : 0 < P) (hS : 0 < S)
    (enss : nss = P ^ 2 / (2 * es * b)) :
    q ^ 2 * S ^ 2 / (8 * es * nss) / b = q ^ 2 * S ^ 2 / (4 * P ^ 2) := by
  subst enss
  field_simp
  ring

/-- The logarithm of C·exp(−q²S²s/(4C²)) has the derivative −q²S²/(4C²) with respect to s, the inverse square of the gate voltage. -/
theorem deriv_log_current_over_gate_voltage (q S C s : ℝ) (hq : 0 < q) (hS : 0 < S) (hC : 0 < C) (hs : 0 < s) :
    deriv (fun s ↦ log (C * exp ((-q ^ 2) * S ^ 2 * s / (4 * C ^ 2)))) s = (-q ^ 2) * S ^ 2 / (4 * C ^ 2) := by
  have hder : HasDerivAt (fun s ↦ log (C * exp ((-q ^ 2) * S ^ 2 * s / (4 * C ^ 2)))) _ s :=
    ((((hasDerivAt_id' _).const_mul ((-q ^ 2) * S ^ 2)).div_const (4 * C ^ 2)).exp.const_mul C).log (by positivity)
  rw [hder.deriv]
  field_simp

end GateLawOfASelfConfined
